import Mathlib

/-!
# The Agrawal–Seth reject ratio with several faults per faulty chip

A chip is fault-free with probability y, the yield. A faulty chip carries n = 1 + K faults, where K is a Poisson variable of mean L, so n has the generating function G(z) = z·exp(−L(1 − z)) in the variable z. A test detects each fault with probability t, the coverage, independently of the other faults and of their number. A chip is shipped exactly when no fault is detected. Under these premises, the probability that a manufactured chip is faulty and yet shipped is Es = (1 − y)(1 − t)·exp(−Lt). The reject ratio, the probability that a shipped chip is faulty, is rs = Es/(y + Es). The theorems take these formulas as given and work out derivatives and a special case.
-/

open Real

namespace TheAgrawalSethRejectRatioWith

/-- For L > 0, the derivative of the generating function z·exp(−L(1 − z)) at z = 1, which is the mean number of faults on a faulty chip, equals 1 + L. -/
theorem generating_function_deriv_at_one (L : ℝ) (hL : 0 < L) :
    deriv (fun z ↦ z * exp ((-L) * (1 - z))) 1 = 1 + L := by
  have hder : HasDerivAt (fun z ↦ z * exp ((-L) * (1 - z))) _ 1 :=
    (hasDerivAt_id' _).fun_mul (((hasDerivAt_id' _).const_sub 1).const_mul (-L)).exp
  rw [hder.deriv]
  norm_num

/-- With L = 0, so that each faulty chip has a single fault, the reject ratio reduces to (1 − y)(1 − t)/(1 − (1 − y)t), for positive yield and coverage and nonzero denominators. -/
theorem reject_ratio_single_fault_case (t y : ℝ) (ht : 0 < t) (hy : 0 < y) (hne : y + (1 - y) * (1 - t) * exp ((-0) * t) ≠ 0)
    (hne1 : 1 - (1 - y) * t ≠ 0) :
    (1 - y) * (1 - t) * exp ((-0) * t) / (y + (1 - y) * (1 - t) * exp ((-0) * t)) = (1 - y) * (1 - t) / (1 - (1 - y) * t) := by
  simp
  ring

/-- At fixed yield y and fixed L, the derivative of the reject ratio with respect to the coverage t is −rs(1 − rs)(1/(1 − t) + L), for positive L, y and t with t ≠ 1 and y + Es ≠ 0. -/
theorem reject_ratio_deriv_coverage (L t y Es rs : ℝ) (hL : 0 < L) (ht : 0 < t) (hy : 0 < y) (hne : y + Es ≠ 0)
    (hne1 : y + (1 - y) * (1 - t) * exp ((-L) * t) ≠ 0) (hne2 : 1 - t ≠ 0)
    (eEs : Es = (1 - y) * (1 - t) * exp ((-L) * t)) (ers : rs = Es / (y + Es)) :
    deriv (fun t ↦ (1 - y) * (1 - t) * exp ((-L) * t) / (y + (1 - y) * (1 - t) * exp ((-L) * t))) t = (-rs) * (1 - rs) * (1 / (1 - t) + L) := by
  subst ers eEs
  have hder : HasDerivAt (fun t ↦ (1 - y) * (1 - t) * exp ((-L) * t) / (y + (1 - y) * (1 - t) * exp ((-L) * t))) _ t :=
    ((((hasDerivAt_id' _).const_sub 1).const_mul (1 - y)).fun_mul ((hasDerivAt_id' _).const_mul (-L)).exp).fun_div (((((hasDerivAt_id' _).const_sub 1).const_mul (1 - y)).fun_mul ((hasDerivAt_id' _).const_mul (-L)).exp).const_add y) hne1
  rw [hder.deriv]
  grind

/-- For positive L and y, the derivative of the reject ratio with respect to the coverage at full coverage, t = 1, is −(1 − y)·exp(−L)/y. -/
theorem reject_ratio_slope_at_full_coverage (L y : ℝ) (hL : 0 < L) (hy : 0 < y) (hne : y + (1 - y) * (1 - 1) * exp ((-L) * 1) ≠ 0) :
    deriv (fun t ↦ (1 - y) * (1 - t) * exp ((-L) * t) / (y + (1 - y) * (1 - t) * exp ((-L) * t))) 1 = (-(1 - y)) * exp (-L) / y := by
  have hder : HasDerivAt (fun t ↦ (1 - y) * (1 - t) * exp ((-L) * t) / (y + (1 - y) * (1 - t) * exp ((-L) * t))) _ 1 :=
    ((((hasDerivAt_id' _).const_sub 1).const_mul (1 - y)).fun_mul ((hasDerivAt_id' _).const_mul (-L)).exp).fun_div (((((hasDerivAt_id' _).const_sub 1).const_mul (1 - y)).fun_mul ((hasDerivAt_id' _).const_mul (-L)).exp).const_add y) (by positivity)
  rw [hder.deriv]
  grind

end TheAgrawalSethRejectRatioWith
